import Mathlib

/-!
# Formic acid splitting with hydrogen inhibition

A dissolved iridium complex splits formic acid irreversibly, HCOOH → H₂ + CO₂, at constant temperature and volume. Both gases stay dissolved. Acid and hydrogen compete for the free complex, and CO₂ does not bind. The acid-bound complex is in a steady state, and hydrogen binding is at equilibrium. The acid concentration is s, initially a, and the dissolved hydrogen concentration is p. No hydrogen is present at the start, and the small amounts bound to the complex are neglected, so p = a − s. The steady-state constant k is the free-complex concentration times s, divided by the acid-bound complex concentration. The dissociation constant of the hydrogen-bound complex is q. The limiting rate v is the turnover rate constant of the acid-bound complex times the total complex concentration.
-/

open Real

namespace FormicAcidSplittingWithHydrogenInhibition

/-- The limiting rate v times the acid-bound fraction of the complex, (s/k)/(1 + s/k + p/q), equals v·s/(k(1 + p/q) + s). -/
theorem acid_bound_fraction_rate_eq_inhibited_rate_law (s k q v p : ℝ) (hs : 0 < s) (hk : 0 < k) (hq : 0 < q) (hv : 0 < v) (hp : 0 < p) :
    v * (s / k) / (1 + s / k + p / q) = v * s / (k * (1 + p / q) + s) := by
  field_simp
  ring

/-- With the hydrogen concentration written as a − s, the denominator of the rate law is a linear function of the acid concentration s, with constant term k(1 + a/q) and slope 1 − k/q. -/
theorem rate_denominator_linear_in_acid (s a k q : ℝ) (hs : 0 < s) (ha : 0 < a) (hk : 0 < k) (hq : 0 < q) :
    k * (1 + (a - s) / q) + s = k * (1 + a / q) + (1 - k / q) * s := by
  ring

/-- The derivative with respect to s of the time expression [(1 − k/q)(a − s) + k(1 + a/q) ln(a/s)]/v is −(k(1 + (a − s)/q) + s)/(v·s). This is the reciprocal of ds/dt in the rate law with hydrogen concentration a − s. -/
theorem deriv_time_wrt_acid_concentration (s a k q v : ℝ) (hs : 0 < s) (ha : 0 < a) (hk : 0 < k) (hq : 0 < q) (hv : 0 < v) :
    deriv (fun s ↦ ((1 - k / q) * (a - s) + k * (1 + a / q) * log (a / s)) / v) s = (-(k * (1 + (a - s) / q) + s)) / (v * s) := by
  have hder : HasDerivAt (fun s ↦ ((1 - k / q) * (a - s) + k * (1 + a / q) * log (a / s)) / v) _ s :=
    ((((hasDerivAt_id' _).const_sub a).const_mul (1 - k / q)).fun_add ((((hasDerivAt_const _ a).fun_div (hasDerivAt_id' _) (by positivity)).log (by positivity)).const_mul (k * (1 + a / q)))).div_const v
  rw [hder.deriv]
  field_simp
  ring

end FormicAcidSplittingWithHydrogenInhibition
